import Mathlib

/-!
# Interaction energies of a d shell with Hund coupling

A d shell holds n electrons with total spin s (in units of ħ) and K doubly occupied orbitals. Orbital m has occupation nₘ and spin Sₘ. The electrons have the Kanamori interaction without pair hopping,

u Σ nₘ↑nₘ↓ + Σ(m<m′) [(u − 5·jj/2) nₘnₘ′ − 2·jj Sₘ·Sₘ′],

where u > 0 is the intraorbital repulsion U and jj > 0 the uniform Hund coupling J. All energies exclude the crystal field. The eigenvalues

Σ nₘ↑nₘ↓ = K,
Σ(m<m′) nₘnₘ′ = n(n − 1)/2 − K,
2 Σ(m<m′) Sₘ·Sₘ′ = s(s + 1) − 3(n − 2K)/4

are taken as given. Egen is the level formula

(u − 3·jj) n(n − 1)/2 + jj [n(n + 2)/4 − s(s + 1) + K].

Ec is the energy of a determinant with n − K up electrons and K down electrons in already occupied orbitals. The theorems are algebraic identities in real variables.
-/

open Real

namespace InteractionEnergiesOfADShell

/-- For positive n, K and s, the Kanamori interaction with the eigenvalues of its three sums inserted equals the level formula Egen. -/
theorem kanamori_energy_eq_level_formula (u jj n K s Egen : ℝ) (hu : 0 < u) (hjj : 0 < jj) (hn : 0 < n) (hK : 0 < K) (hs : 0 < s)
    (eEgen : Egen = (u - 3 * jj) * n * (n - 1) / 2 + jj * (n * (n + 2) / 4 - s * (s + 1) + K)) :
    u * K + (u - 5 * jj / 2) * (n * (n - 1) / 2 - K) - jj * (s * (s + 1) - 3 * (n - 2 * K) / 4) = Egen := by
  subst eEgen
  ring

/-- For the two-electron triplet (n = 2, s = 1, K = 0), the level formula gives u − 3·jj. -/
theorem two_electron_triplet_energy (u jj : ℝ) (hu : 0 < u) (hjj : 0 < jj) :
    (u - 3 * jj) * 2 * (2 - 1) / 2 + jj * (2 * (2 + 2) / 4 - 1 * (1 + 1) + 0) = u - 3 * jj := by
  ring

/-- For the singlet of two electrons in different orbitals (n = 2, s = 0, K = 0), the level formula gives u − jj. -/
theorem two_orbital_singlet_energy (u jj : ℝ) (hu : 0 < u) (hjj : 0 < jj) :
    (u - 3 * jj) * 2 * (2 - 1) / 2 + jj * (2 * (2 + 2) / 4 - 0 * (0 + 1) + 0) = u - jj := by
  ring

/-- For two electrons in the same orbital (n = 2, s = 0, K = 1), the level formula gives u. -/
theorem doubly_occupied_orbital_energy (u jj : ℝ) (hu : 0 < u) (hjj : 0 < jj) :
    (u - 3 * jj) * 2 * (2 - 1) / 2 + jj * (2 * (2 + 2) / 4 - 0 * (0 + 1) + 1) = u := by
  ring

/-- For positive n and K, the level formula at the maximal spin s = n/2 − K equals (u − 3·jj) n(n − 1)/2 + jj·K(n + 2 − K). -/
theorem level_formula_at_maximal_spin (u jj n K : ℝ) (hu : 0 < u) (hjj : 0 < jj) (hn : 0 < n) (hK : 0 < K) :
    (u - 3 * jj) * n * (n - 1) / 2 + jj * (n * (n + 2) / 4 - (n / 2 - K) * (n / 2 - K + 1) + K) = (u - 3 * jj) * n * (n - 1) / 2 + jj * K * (n + 2 - K) := by
  ring

/-- Let Ec be summed over the electron pairs of the determinant, with u for a pair in one orbital, u − 2·jj for opposite spins in different orbitals and u − 3·jj for parallel spins. For positive n and K, this sum equals (u − 3·jj) n(n − 1)/2 + jj·K(n + 2 − K). -/
theorem determinant_pair_sum_eq_maximal_spin_energy (u jj n K Ec : ℝ) (hu : 0 < u) (hjj : 0 < jj) (hn : 0 < n) (hK : 0 < K)
    (eEc : Ec = u * K + (u - 2 * jj) * ((n - K) * K - K) + (u - 3 * jj) * ((n - K) * (n - K - 1) + K * (K - 1)) / 2) :
    Ec = (u - 3 * jj) * n * (n - 1) / 2 + jj * K * (n + 2 - K) := by
  subst eEc
  ring

end InteractionEnergiesOfADShell
